import Mathlib

/-!
# Stochastic cell rescaling: volume noise and a model crystal

Stochastic cell rescaling holds a simulation at external pressure P0 by letting the cell volume V diffuse: dV = A dt + √(2·Dv) dW in the Itô sense, with drift A and Wiener process W. The diffusion coefficient is Dv = kT·bb·V/ta, where kT is Boltzmann's constant times the temperature, bb the barostat's input compressibility and ta its time constant.

For a model crystal, the canonical mean internal pressure at fixed volume is assumed to be PiM = P0 + Km·(V0/V − 1). Here V0 is the volume at which PiM equals P0, and Km is the isothermal bulk modulus at V0. The volume density p(V) of the constant-pressure (NPT) ensemble obeys kT·d(log p)/dV = PiM − P0. The quantities V, V0, P0, Km, kT, bb and ta are positive, log is the natural logarithm, and the theorems' derivatives are with respect to V.
-/

open Real

namespace StochasticCellRescalingVolumeNoiseAnd

/-- With Dv = kT·bb·V/ta, the squared noise amplitude of log V, given by 2·Dv·(d log V/dV)², equals 2·kT·bb/(V·ta). -/
theorem squared_noise_amplitude_of_log_volume (V kT bb ta Dv : ℝ) (hV : 0 < V) (hkT : 0 < kT) (hbb : 0 < bb) (hta : 0 < ta)
    (eDv : Dv = kT * bb * V / ta) :
    2 * Dv * (deriv (fun V ↦ log V) V) ^ 2 = 2 * kT * bb / (V * ta) := by
  subst eDv
  have hder : HasDerivAt (fun V ↦ log V) _ V :=
    (hasDerivAt_id' _).log (by positivity)
  rw [hder.deriv]
  field_simp

/-- The function (Km·V0/kT)·log V − Km·V/kT is the logarithm of an unnormalised gamma density. Its volume derivative times kT equals the model's pressure imbalance PiM − P0. -/
theorem gamma_log_density_slope_matches_pressure_imbalance (V kT P0 Km V0 PiM : ℝ) (hV : 0 < V) (hkT : 0 < kT) (hP0 : 0 < P0) (hKm : 0 < Km)
    (hV0 : 0 < V0) (ePiM : PiM = P0 + Km * (V0 / V - 1)) :
    kT * deriv (fun V ↦ Km * V0 / kT * log V - Km * V / kT) V = PiM - P0 := by
  subst ePiM
  have hder : HasDerivAt (fun V ↦ Km * V0 / kT * log V - Km * V / kT) _ V :=
    (((hasDerivAt_id' _).log (by positivity)).const_mul (Km * V0 / kT)).fun_sub (((hasDerivAt_id' _).const_mul Km).div_const kT)
  rw [hder.deriv]
  field_simp
  ring

end StochasticCellRescalingVolumeNoiseAnd
